import Mathlib

/-!
# Labelled oxygen flux in diffusion-limited oxidation of silicon

Pure ¹⁸O₂ oxidises silicon through an ¹⁶O oxide of constant thickness ell; z is the depth from the gas side. Dissolved oxygen has diffusivity D, and each labelled dissolved atom is exchanged for network ¹⁶O at rate k. The premises are a steady state, equal D and solubility for all isotopic forms, no return of label from the network, and zero dissolved concentration at the silicon (z = ell).

The exchange length is b = √(D/k), and x = ell/b. With nn the concentration of dissolved oxygen atoms at the gas side, the total flux of oxygen atoms is jj = D·nn/ell. The labelled concentration c obeys b²c″ = c. Its profile, c/nn = sinh((ell − z)/b)/sinh(ell/b), is taken as given. The labelled flux divided by jj is −ell times the z-derivative of this profile; at the silicon this ratio is the labelled fraction φ.
-/

open Real

namespace LabelledOxygenFluxInDiffusionLimited

/-- At the gas side, z = 0, the labelled concentration profile c/nn equals 1. -/
theorem labelled_profile_eq_one_at_gas_side (ell b : ℝ) (hell : 0 < ell) (hb : 0 < b) :
    sinh ((ell - 0) / b) / sinh (ell / b) = 1 := by
  field_simp
  ring

/-- At the silicon, z = ell, the labelled concentration profile c/nn vanishes. -/
theorem labelled_profile_eq_zero_at_silicon (ell b : ℝ) (hell : 0 < ell) (hb : 0 < b) :
    sinh ((ell - ell) / b) / sinh (ell / b) = 0 := by
  norm_num

/-- The labelled fraction of the flux into the silicon, −ell times the z-derivative of the profile at z = ell, equals (ell/b)/sinh(ell/b). -/
theorem labelled_flux_fraction_at_silicon (ell b : ℝ) (hell : 0 < ell) (hb : 0 < b) :
    (-ell) * deriv (fun z ↦ sinh ((ell - z) / b) / sinh (ell / b)) ell = ell / b / sinh (ell / b) := by
  have hder : HasDerivAt (fun z ↦ sinh ((ell - z) / b) / sinh (ell / b)) _ ell :=
    (((hasDerivAt_id' _).const_sub ell).div_const b).sinh.div_const (sinh (ell / b))
  rw [hder.deriv]
  simp
  ring

/-- The labelled flux entering at the gas side divided by the total flux, −ell times the z-derivative of the profile at z = 0, equals (ell/b)·coth(ell/b). -/
theorem labelled_flux_ratio_at_gas_side (ell b : ℝ) (hell : 0 < ell) (hb : 0 < b) :
    (-ell) * deriv (fun z ↦ sinh ((ell - z) / b) / sinh (ell / b)) 0 = ell / b * cosh (ell / b) / sinh (ell / b) := by
  have hder : HasDerivAt (fun z ↦ sinh ((ell - z) / b) / sinh (ell / b)) _ 0 :=
    (((hasDerivAt_id' _).const_sub ell).div_const b).sinh.div_const (sinh (ell / b))
  rw [hder.deriv]
  ring

/-- For x > 0, the labelled fraction φ = x/sinh x has the logarithmic derivative x·d(ln φ)/dx = 1 − x·coth x. -/
theorem log_derivative_of_labelled_fraction (x : ℝ) (hx : 0 < x) :
    x * deriv (fun x ↦ log (x / sinh x)) x = 1 - x * cosh x / sinh x := by
  have hder : HasDerivAt (fun x ↦ log (x / sinh x)) _ x :=
    ((hasDerivAt_id' _).fun_div (hasDerivAt_id' _).sinh (by positivity)).log (by positivity)
  rw [hder.deriv]
  field_simp

/-- With D = jj·ell/nn and b = ell/x, the exchange rate k = D/b² equals jj·x²/(nn·ell). -/
theorem exchange_rate_from_total_flux (x ell jj nn : ℝ) (hx : 0 < x) (hell : 0 < ell) (hjj : 0 < jj) (hnn : 0 < nn) :
    jj * ell / nn / (ell / x) ^ 2 = jj * x ^ 2 / (nn * ell) := by
  field_simp

end LabelledOxygenFluxInDiffusionLimited
